import Mathlib

/-!
# Boron channelling in silicon: energy loss and sensitivities of inferred parameters

Boron is implanted along a channel axis of crystalline silicon. A channelled ion enters with energy es and loses energy E with depth xz as dE/dxz = −kst·√E. It leaves its channel with constant probability 1/L per unit depth and stops there.

The boron per unit area lying deeper than x₁ is y1 at dose Q and y3 at dose 2Q; y2 is that deeper than x₂ > x₁ at dose Q. All of it is taken as channelled, so L = (x₂ − x₁)/ln(y1/y2). The ratio x₁/(x₂ − x₁) is bz.

Damage lowers the probability of entering a channel from f₀ as f₀·exp(−q/Q₀) with dose q. With u = Q/Q₀ = −ln(y3/y1 − 1), this gives f₀Q = y1·exp(x₁/L)·u/(1 − exp(−u)).
-/

open Real

namespace BoronChannellingInSiliconEnergyLoss

/-- The ion energy (√es − kst·xz/2)² changes with depth xz at the rate −kst·(√es − kst·xz/2). -/
theorem deriv_channelled_ion_energy_wrt_depth (es kst xz : ℝ) (hes : 0 < es) (hkst : 0 < kst) (hxz : 0 < xz) :
    deriv (fun xz ↦ (√es - kst * xz / 2) ^ 2) xz = (-kst) * (√es - kst * xz / 2) := by
  have hder : HasDerivAt (fun xz ↦ (√es - kst * xz / 2) ^ 2) _ xz :=
    ((((hasDerivAt_id' _).const_mul kst).div_const 2).const_sub (√es)).fun_pow 2
  rw [hder.deriv]
  ring

/-- The logarithmic derivative of the dechannelling length L, in units of x₂ − x₁, with respect to the reading y1 at fixed y2 is −1/ln(y1/y2). -/
theorem log_sensitivity_dechannelling_length_to_shallow_reading (y1 y2 : ℝ) (hy1 : 0 < y1) (hy2 : 0 < y2) (hne : log (y1 / y2) ≠ 0) :
    y1 * deriv (fun y1 ↦ log (1 / log (y1 / y2))) y1 = (-1) / log (y1 / y2) := by
  have hder : HasDerivAt (fun y1 ↦ log (1 / log (y1 / y2))) _ y1 :=
    ((hasDerivAt_const _ 1).fun_div (((hasDerivAt_id' _).div_const y2).log (by positivity)) hne).log (by positivity)
  rw [hder.deriv]
  field_simp
  ring

/-- The logarithmic derivative of f₀Q, the inferred initial entry probability times the dose, with respect to the reading y2 at fixed y1, y3 and bz is −bz. -/
theorem log_sensitivity_entry_probability_to_deep_reading (bz y1 y2 y3 : ℝ) (hbz : 0 < bz) (hy1 : 0 < y1) (hy2 : 0 < y2) (hy3 : 0 < y3) :
    y2 * deriv (fun y2 ↦ log y1 + bz * (log y1 - log y2) + log (-log (y3 / y1 - 1)) - log (1 - exp (-(-log (y3 / y1 - 1))))) y2 = -bz := by
  have hder : HasDerivAt (fun y2 ↦ log y1 + bz * (log y1 - log y2) + log (-log (y3 / y1 - 1)) - log (1 - exp (-(-log (y3 / y1 - 1))))) _ y2 :=
    ((((((hasDerivAt_id' _).log (by positivity)).const_sub (log y1)).const_mul bz).const_add (log y1)).add_const (log (-log (y3 / y1 - 1)))).sub_const (log (1 - exp (-(-log (y3 / y1 - 1)))))
  rw [hder.deriv]
  field_simp

end BoronChannellingInSiliconEnergyLoss
